import Mathlib

/-!
# Contaminant decay against laminar purge flow in a slit: wall shear rate and wall-layer identities

A dilute contaminant with diffusion coefficient D diffuses upstream against steady, fully developed laminar flow between inert, no-slip walls. Hs is the full gap, Us the mean speed and y the distance from one wall. The speed is Us·w(η), with η = y/Hs and w(η) = 6η(1−η). Concentration modes f(η)·exp(−mx), with x measured upstream, obey −f″ + μ·Pe·w·f = μ²f, where μ = m·Hs and Pe = Us·Hs/D.

dl is the dimensionless wall-layer thickness (6μ·Pe)^(−1/3), and ss is the stretched coordinate η/dl. For large Pe, f is proportional to the Airy function Ai(z), with z = ss−eps and −eps the zero of Ai′ nearest the origin. Thus eps is the leading-order value of the scaled eigenvalue μ²·dl². To first order this eigenvalue is eps−σ·dl, where σ is the Ai²-weighted mean of ss² over ss ≥ 0.
-/

open Real

namespace ContaminantDecayAgainstLaminarPurgeFlow

/-- For positive gap Hs and mean speed Us, the parabolic velocity profile has derivative 6·Us/Hs with respect to y at the wall y = 0. This is the wall shear rate. -/
theorem wall_shear_rate_of_parabolic_flow (Hs Us : ℝ) (hHs : 0 < Hs) (hUs : 0 < Us) :
    deriv (fun y ↦ 6 * Us * (y / Hs) * (1 - y / Hs)) 0 = 6 * Us / Hs := by
  have hder : HasDerivAt (fun y ↦ 6 * Us * (y / Hs) * (1 - y / Hs)) _ 0 :=
    (((hasDerivAt_id' _).div_const Hs).const_mul (6 * Us)).fun_mul (((hasDerivAt_id' _).div_const Hs).const_sub 1)
  rw [hder.deriv]
  ring

/-- For positive dl and ss, the advection coefficient μ·Pe·w(η), written with μ·Pe = 1/(6·dl³) and η = dl·ss and multiplied by dl², equals ss − dl·ss². -/
theorem advection_coefficient_in_stretched_coordinate (dl ss : ℝ) (hdl : 0 < dl) (hss : 0 < ss) :
    dl ^ 2 * (1 / (6 * dl ^ 3)) * 6 * (dl * ss) * (1 - dl * ss) = ss - dl * ss ^ 2 := by
  field_simp

/-- For positive eps, the sum (eps³ + 1)/(5·eps) − 2·eps²/3 + eps² equals 8·eps²/15 + 1/(5·eps). The three terms, taken as given, are the contributions of z², 2·eps·z and eps² to the correction coefficient σ. -/
theorem first_correction_coefficient_simplifies (eps : ℝ) (heps : 0 < eps) :
    (eps ^ 3 + 1) / (5 * eps) - 2 * eps ^ 2 / 3 + eps ^ 2 = 8 * eps ^ 2 / 15 + 1 / (5 * eps) := by
  field_simp
  ring

end ContaminantDecayAgainstLaminarPurgeFlow
